import Mathlib

/-!
# Surface Composition and Diffusion Profile of a Sputtered Binary Alloy

An alloy of elements A and B is sputtered, and its surface recedes into the solid at speed v. The total atomic density is uniform, incident ions are not retained, and atoms leave only from the surface. A and B interdiffuse with constant coefficient D, and x is the depth below the moving surface.

The component yields Y_A and Y_B are constants with ratio r = Y_A/Y_B. An incident ion ejects on average Y_A y atoms of A and Y_B (1 − y) atoms of B, where y is the atomic fraction of A at the surface. The fraction of A among the sputtered atoms is therefore r y/(1 + (r − 1) y). The atomic fraction of A is b in the bulk and cs at the surface in the steady state.
-/

open Real

namespace SurfaceCompositionAndDiffusionProfileOf

/-- With the surface fraction cs = b/(b + r(1 − b)), the fraction of A among the sputtered atoms equals the bulk fraction b. -/
theorem sputtered_fraction_at_steady_surface_eq_bulk (r b cs : ℝ) (hr : 0 < r) (hb : 0 < b) (hne : b + r * (1 - b) ≠ 0)
    (hne1 : 1 + (r - 1) * cs ≠ 0) (ecs : cs = b / (b + r * (1 - b))) :
    r * cs / (1 + (r - 1) * cs) = b := by
  subst ecs
  grind

/-- The bulk fraction of A minus its steady surface fraction equals (r − 1) b (1 − b)/(b + r(1 − b)). -/
theorem steady_surface_depletion (r b cs : ℝ) (hr : 0 < r) (hb : 0 < b) (hne : b + r * (1 - b) ≠ 0)
    (ecs : cs = b / (b + r * (1 - b))) :
    b - cs = (r - 1) * b * (1 - b) / (b + r * (1 - b)) := by
  subst ecs
  field_simp
  ring

/-- The profile b + (cs − b) exp(−v x/D) satisfies the flux balance at x = 0. Drift plus diffusion of A toward the surface equals the sputtered flux of A, each divided by the total atomic density. -/
theorem exponential_profile_satisfies_surface_flux_balance (v D r b cs : ℝ) (hv : 0 < v) (hD : 0 < D) (hr : 0 < r) (hb : 0 < b)
    (hne : b + r * (1 - b) ≠ 0) (hne1 : 1 + (r - 1) * cs ≠ 0)
    (ecs : cs = b / (b + r * (1 - b))) :
    v * (b + (b / (b + r * (1 - b)) - b) * exp ((-v) * 0 / D)) + D * deriv (fun x ↦ b + (b / (b + r * (1 - b)) - b) * exp ((-v) * x / D)) 0 = v * r * cs / (1 + (r - 1) * cs) := by
  subst ecs
  have hder : HasDerivAt (fun x ↦ b + (b / (b + r * (1 - b)) - b) * exp ((-v) * x / D)) _ 0 :=
    ((((hasDerivAt_id' _).const_mul (-v)).div_const D).exp.const_mul (b / (b + r * (1 - b)) - b)).const_add b
  rw [hder.deriv]
  grind

/-- The derivative of the sputtered fraction of A with respect to the surface fraction y is r/(1 + (r − 1) y)². -/
theorem deriv_sputtered_fraction (r y : ℝ) (hr : 0 < r) (hy : 0 < y) (hne : 1 + (r - 1) * y ≠ 0)
    (hne1 : (1 + (r - 1) * y) ^ 2 ≠ 0) :
    deriv (fun y ↦ r * y / (1 + (r - 1) * y)) y = r / (1 + (r - 1) * y) ^ 2 := by
  have hder : HasDerivAt (fun y ↦ r * y / (1 + (r - 1) * y)) _ y :=
    ((hasDerivAt_id' _).const_mul r).fun_div (((hasDerivAt_id' _).const_mul (r - 1)).const_add 1) hne
  rw [hder.deriv]
  ring

/-- For a surface of bulk composition, the sputtered fraction of A minus the bulk fraction equals (r − 1) b (1 − b)/(1 + (r − 1) b). -/
theorem sputtered_fraction_sub_bulk_at_bulk_composition (r b : ℝ) (hr : 0 < r) (hb : 0 < b) (hne : 1 + (r - 1) * b ≠ 0) :
    r * b / (1 + (r - 1) * b) - b = (r - 1) * b * (1 - b) / (1 + (r - 1) * b) := by
  grind

/-- The steady surface depletion b − cs, multiplied by r − (r − 1) b, equals the sputtered fraction of A from a surface of bulk composition minus b, multiplied by 1 + (r − 1) b. -/
theorem steady_depletion_related_to_sputtered_excess (r b cs : ℝ) (hr : 0 < r) (hb : 0 < b) (hne : b + r * (1 - b) ≠ 0)
    (hne1 : 1 + (r - 1) * b ≠ 0) (ecs : cs = b / (b + r * (1 - b))) :
    (b - cs) * (r - (r - 1) * b) = (r * b / (1 + (r - 1) * b) - b) * (1 + (r - 1) * b) := by
  subst ecs
  grind

end SurfaceCompositionAndDiffusionProfileOf
